import Mathlib

/-!
# Correcting a defect cause fraction for diagnosis errors: bias of the calls and variance of one die's weight

Each die failing scan test carries one defect, either cell-internal or interconnect, and diagnosis calls it one of the two, possibly wrongly. The cause fraction f is the probability of a cell-internal defect. The probability of the call "cell-internal" is a for a cell-internal defect and b for an interconnect defect. The model takes a and b as known, with 0 < b < a < 1, and D = a − b. A die is called cell-internal with probability p = fa + (1 − f)b = b + Df. To estimate f, each die gets the weight u = (1 − b)/D if called cell-internal and v = −b/D otherwise. The mean weight is then 1 for a cell-internal defect, 0 for an interconnect defect, and f overall. The theorems are algebraic identities, with means and variances written out explicitly.
-/

open Real

namespace CorrectingADefectCauseFractionFor

/-- The probability of a cell-internal call minus the cause fraction equals (1 − f)b − f(1 − a): the share of dies wrongly called cell-internal minus the share wrongly called interconnect. -/
theorem call_bias_eq_false_inclusions_sub_false_exclusions (a b f : ℝ) (ha : 0 < a) (hb : 0 < b) (hf : 0 < f) :
    f * a + (1 - f) * b - f = (1 - f) * b - f * (1 - a) := by
  ring

/-- At the cause fraction b/(1 − a + b), with nonzero denominator, the probability of a cell-internal call equals the cause fraction. -/
theorem call_probability_eq_cause_fraction_at_balance_point (a b : ℝ) (ha : 0 < a) (hb : 0 < b) (hne : 1 - a + b ≠ 0) :
    b + (a - b) * (b / (1 - a + b)) = b / (1 - a + b) := by
  field_simp
  ring

/-- For a die with a cell-internal defect, the mean square deviation of the weight from 1 is a(1 − a)/D². -/
theorem weight_mean_square_error_given_cell_internal (a b D u v : ℝ) (ha : 0 < a) (hb : 0 < b) (hne : D ≠ 0) (hne1 : D ^ 2 ≠ 0)
    (eD : D = a - b) (eu : u = (1 - b) / D) (ev : v = (-b) / D) :
    a * (u - 1) ^ 2 + (1 - a) * (v - 1) ^ 2 = a * (1 - a) / D ^ 2 := by
  subst ev eu eD
  field_simp
  ring

/-- For a die with an interconnect defect, the mean square deviation of the weight from 0 is b(1 − b)/D². -/
theorem weight_mean_square_error_given_interconnect (a b D u v : ℝ) (ha : 0 < a) (hb : 0 < b) (hne : D ≠ 0) (hne1 : D ^ 2 ≠ 0)
    (eD : D = a - b) (eu : u = (1 - b) / D) (ev : v = (-b) / D) :
    b * u ^ 2 + (1 - b) * v ^ 2 = b * (1 - b) / D ^ 2 := by
  subst ev eu eD
  field_simp
  ring

/-- The variance of one die's weight, written as its mean square minus f², is the sum of the sampling component f(1 − f) and the confusion component [fa(1 − a) + (1 − f)b(1 − b)]/D². -/
theorem weight_variance_eq_sampling_add_confusion (a b f D u v : ℝ) (ha : 0 < a) (hb : 0 < b) (hf : 0 < f) (hne : D ≠ 0) (hne1 : D ^ 2 ≠ 0)
    (eD : D = a - b) (eu : u = (1 - b) / D) (ev : v = (-b) / D) :
    f * (a * u ^ 2 + (1 - a) * v ^ 2) + (1 - f) * (b * u ^ 2 + (1 - b) * v ^ 2) - f ^ 2 = f * (1 - f) + (f * a * (1 - a) + (1 - f) * b * (1 - b)) / D ^ 2 := by
  subst ev eu eD
  field_simp
  ring

/-- The square of the cell-internal call rate, averaged over the two kinds of defect with probabilities f and 1 − f, equals p² + f(1 − f)D². -/
theorem mean_square_call_rate_eq (a b f D p : ℝ) (ha : 0 < a) (hb : 0 < b) (hf : 0 < f) (eD : D = a - b)
    (ep : p = b + D * f) :
    f * a ^ 2 + (1 - f) * b ^ 2 = p ^ 2 + f * (1 - f) * D ^ 2 := by
  subst ep eD
  ring

/-- The sampling and confusion components of the variance of one die's weight add up to p(1 − p)/D². -/
theorem sampling_add_confusion_eq_scaled_call_variance (a b f D p : ℝ) (ha : 0 < a) (hb : 0 < b) (hf : 0 < f) (hne : D ^ 2 ≠ 0) (eD : D = a - b)
    (ep : p = b + D * f) :
    f * (1 - f) + (f * a * (1 - a) + (1 - f) * b * (1 - b)) / D ^ 2 = p * (1 - p) / D ^ 2 := by
  subst ep eD
  grind

end CorrectingADefectCauseFractionFor
